import Mathlib

/-!
# Capacitance ratio of a ladder filter from its image band

A ladder filter is modelled as an infinite lossless chain of identical cells, each with a series resonator (impedance Z) and a shunt resonator (admittance Y). Both have the spacing dd between resonance and antiresonance. The shunt antiresonance and the series resonance coincide at the centre frequency p, and rr is the ratio of shunt to series static capacitance. For dd ≪ p, at offset x from the centre, ZY = rr·x²/(x² − dd²). Waves pass unattenuated where −4 ≤ ZY ≤ 0.

With w the separation of the two notches and b the full passband width, the capacitance ratio is 4(w²/b² − 1). A second estimate is 4 sinh²(α/2)·(1 − dd²/(u − p)²), where α is the attenuation per cell, in nepers, at a stopband frequency u beyond the notches.
-/

open Real

namespace CapacitanceRatioOfALadderFilter

/-- At the offset x = dd/√(1 + rr/4) from the centre frequency, ZY = rr·x²/(x² − dd²) equals −4, the value that marks a passband edge. -/
theorem zy_eq_neg_four_at_band_edge (rr dd : ℝ) (hrr : 0 < rr) (hdd : 0 < dd) (hne : (dd / √(1 + rr / 4)) ^ 2 - dd ^ 2 ≠ 0) :
    rr * (dd / √(1 + rr / 4)) ^ 2 / ((dd / √(1 + rr / 4)) ^ 2 - dd ^ 2) = -4 := by
  grind

/-- At fixed notch separation w, the derivative of the capacitance ratio r = 4(w²/b² − 1) with respect to the passband width b is −2(r + 4)/b. -/
theorem capacitance_ratio_deriv_bandwidth (w b : ℝ) (hw : 0 < w) (hb : 0 < b) :
    deriv (fun b ↦ 4 * (w ^ 2 / b ^ 2 - 1)) b = (-2) * (4 * (w ^ 2 / b ^ 2 - 1) + 4) / b := by
  have hder : HasDerivAt (fun b ↦ 4 * (w ^ 2 / b ^ 2 - 1)) _ b :=
    (((hasDerivAt_const _ (w ^ 2)).fun_div ((hasDerivAt_id' _).fun_pow 2) (by positivity)).sub_const 1).const_mul 4
  rw [hder.deriv]
  field_simp
  ring

/-- The factor 1 − dd²/(u − p)² in the stopband estimate of the capacitance ratio has logarithmic derivative −2·dd²/((x² − dd²)·x) with respect to the centre frequency p, where x = u − p. Here u and dd are held fixed, and u lies neither at the centre nor at a notch. -/
theorem stopband_factor_log_deriv_centre_frequency (u p dd : ℝ) (hu : 0 < u) (hp : 0 < p) (hdd : 0 < dd)
    (hne : 1 - dd ^ 2 / (u - p) ^ 2 ≠ 0) (hne1 : (u - p) ^ 2 ≠ 0) (hne2 : u - p ≠ 0)
    (hne3 : (u - p) ^ 2 - dd ^ 2 ≠ 0) :
    deriv (fun p ↦ 1 - dd ^ 2 / (u - p) ^ 2) p / (1 - dd ^ 2 / (u - p) ^ 2) = (-2) * dd ^ 2 / ((u - p) ^ 2 - dd ^ 2) / (u - p) := by
  have hder : HasDerivAt (fun p ↦ 1 - dd ^ 2 / (u - p) ^ 2) _ p :=
    ((hasDerivAt_const _ (dd ^ 2)).fun_div (((hasDerivAt_id' _).const_sub u).fun_pow 2) hne1).const_sub 1
  rw [hder.deriv]
  field_simp
  ring

end CapacitanceRatioOfALadderFilter
